import Mathlib

/-!
# Prefactors in the RPA energy and the G₀W₀ self-energy of an electron gas

Electrons at zero temperature fill gg spin states of a parabolic band equally, up to Fermi wavenumber k, with density n = gg·k³/(6π²). In effective atomic units the interaction is v = 4π/q². Momentum transfer is q = 2kz, imaginary frequency is ν = qku, and λ = gg/(2πk). In the random-phase approximation (RPA), xs stands for x = −vχ₀, with χ₀ the spin-summed bubble, so the screened interaction obeys W₀ − v = −v·x/(1+x). The Lindhard function is f = (1/4z)∫₋₁¹(1−t²)(t+z)/((t+z)²+u²) dt. Ls stands for ln[((z+1)²+u²)/((z−1)²+u²)]; at the Fermi surface, the directional average of −Re G₀, with G₀ the free propagator, is Ls/(4qk). The momentum measure is (2k)³z²/(2π²) dz, and dν = 2k²z du. These expressions are premises; the theorems collect their factors algebraically, with all variables positive reals.
-/

open Real

namespace PrefactorsInTheRpaEnergyAnd

/-- The interaction 4π/q² times the coefficient of f in −χ₀, namely 2·gg·πk³/(2π)³ · 4z/(qk), equals λ/z². This is the coefficient of f in x = −vχ₀. -/
theorem screening_prefactor_eq_lambda_div_z_sq (z k gg : ℝ) (hz : 0 < z) (hk : 0 < k) (hgg : 0 < gg) :
    4 * π / (2 * k * z) ^ 2 * 2 * gg * π * k ^ 3 / (2 * π) ^ 3 / (2 * k * z * k) * 4 * z = gg / (2 * π * k) / z ^ 2 := by
  field_simp
  ring

/-- The momentum measure times the frequency measure dν/(2π), divided by the density n, gives the weight 6·gg·z³/(π³λ²) per dz du in the RPA correlation energy per electron. -/
theorem rpa_correlation_energy_weight (z k gg : ℝ) (hz : 0 < z) (hk : 0 < k) (hgg : 0 < gg) :
    (2 * k) ^ 3 * z ^ 2 / (2 * π ^ 2) * (2 * k ^ 2 * z / (2 * π)) / (gg * k ^ 3 / (6 * π ^ 2)) = 6 * gg * z ^ 3 / (π ^ 3 * (gg / (2 * π * k)) ^ 2) := by
  field_simp

/-- The product of the momentum measure, the frequency measure dν/π, the screening part −v·xs/(1+xs) of the interaction and the directional average Ls/(4qk) equals −(k/π²)·Ls·xs/(1+xs) per dz du. This is the integrand of the correlation self-energy at the Fermi surface. -/
theorem fermi_surface_correlation_self_energy_integrand (z k xs Ls : ℝ) (hz : 0 < z) (hk : 0 < k) (hxs : 0 < xs) (hLs : 0 < Ls) :
    (2 * k) ^ 3 * z ^ 2 / (2 * π ^ 2) * (2 * k ^ 2 * z / π) * (4 * π / (2 * k * z) ^ 2) * ((-xs) / (1 + xs)) * Ls / (4 * 2 * k * z * k) = (-k) / π ^ 2 * Ls * xs / (1 + xs) := by
  field_simp

end PrefactorsInTheRpaEnergyAnd
